import Mathlib

/-!
# Hartree truncation of the 2PI effective action: gap equations and scaled free energy

A classical cubic lattice with unit springs carries Nc-component displacements s with on-site energy rr·s²/2 + lam·(s²)²/(24Nc), rr<0, treated in the Hartree approximation at temperature T. The mean displacement is p. Isg and Ipi are the variances T·J(M) of one longitudinal and one transverse component, each with its own mass M. Here J=dL/dM², L is the Brillouin-zone average of ln(ε+M²), ε is the lattice dispersion, Jz=J(0) and zs=M².

Gap equations give each M². Stationarity of the free energy in p requires p·B=0, where B = rr + lam·(p²+3Isg+(Nc−1)Ipi)/(6Nc).

For Nc=1, set T₀=2|rr|/(lam·Jz), Mₛ=|rr|/(2π·Jz), x=M/Mₛ, y=lam·p²/Mₛ² and th=|rr|(T/T₀−1)/Mₛ². To leading order in |rr|, the scaled free energy is g = th·(y−x)/2 + y²/24 − xy/4 + x²/8 + x³/6.

The first theorem concerns a single variable with action A·s²/2, given mean p and variance Gv by sources.
-/

open Real

namespace HartreeTruncationOfThePiEffective

/-- For one Gaussian variable with sources j = p/Gv and K = A − 1/Gv, and W = j²/(2(A−K)) − ln(A−K)/2, the double Legendre transform j·p + K(Gv+p²)/2 − W equals A·p²/2 + ln(1/Gv)/2 + (A·Gv−1)/2. -/
theorem gaussian_double_legendre_transform (p A Gv : ℝ) (hp : 0 < p) (hA : 0 < A) (hGv : 0 < Gv) (hne : 2 * (A - (A - 1 / Gv)) ≠ 0) :
    p / Gv * p + (A - 1 / Gv) * (Gv + p ^ 2) / 2 - ((p / Gv) ^ 2 / (2 * (A - (A - 1 / Gv))) - log (A - (A - 1 / Gv)) / 2) = A * p ^ 2 / 2 + log (1 / Gv) / 2 + (A * Gv - 1) / 2 := by
  field_simp
  ring

/-- The gap-equation expression for the squared longitudinal mass, minus the factor B that vanishes in an ordered state, equals lam·p²/(3Nc). -/
theorem longitudinal_gap_minus_stationarity_factor (p Nc lam Isg Ipi rr : ℝ) (hp : 0 < p) (hNc : 0 < Nc) (hlam : 0 < lam) (hIsg : 0 < Isg)
    (hIpi : 0 < Ipi) :
    rr + 3 * (lam / (6 * Nc)) * p ^ 2 + lam / (6 * Nc) * (3 * Isg + (Nc - 1) * Ipi) - (rr + lam / (6 * Nc) * p ^ 2 + lam / (6 * Nc) * (3 * Isg + (Nc - 1) * Ipi)) = lam * p ^ 2 / (3 * Nc) := by
  ring

/-- The gap-equation expression for the squared transverse mass, minus the factor B that vanishes in an ordered state, equals lam·(Ipi − Isg)/(3Nc). -/
theorem transverse_gap_minus_stationarity_factor (p Nc lam Isg Ipi rr : ℝ) (hp : 0 < p) (hNc : 0 < Nc) (hlam : 0 < lam) (hIsg : 0 < Isg)
    (hIpi : 0 < Ipi) :
    rr + lam / (6 * Nc) * p ^ 2 + lam / (6 * Nc) * (Isg + (Nc + 1) * Ipi) - (rr + lam / (6 * Nc) * p ^ 2 + lam / (6 * Nc) * (3 * Isg + (Nc - 1) * Ipi)) = lam / (3 * Nc) * (Ipi - Isg) := by
  ring

/-- For Nc = 1 and p = 0, the gap-equation expression for the squared mass reduces to rr + lam·Isg/2. -/
theorem one_component_gap_on_disordered_branch (lam Isg Ipi rr : ℝ) (hlam : 0 < lam) (hIsg : 0 < Isg) (hIpi : 0 < Ipi) :
    rr + 3 * (lam / 6) * 0 ^ 2 + lam / 6 * (3 * Isg + (1 - 1) * Ipi) = rr + lam * Isg / 2 := by
  ring

/-- For Nc = 1, the gap-equation expression for the squared mass minus 3B, which vanishes on the ordered branch, equals −2rr − lam·Isg. -/
theorem one_component_gap_minus_three_stationarity_factors (p lam Isg Ipi rr : ℝ) (hp : 0 < p) (hlam : 0 < lam) (hIsg : 0 < Isg) (hIpi : 0 < Ipi) :
    rr + 3 * (lam / 6) * p ^ 2 + lam / 6 * (3 * Isg + (1 - 1) * Ipi) - 3 * (rr + lam / 6 * p ^ 2 + lam / 6 * (3 * Isg + (1 - 1) * Ipi)) = (-2) * rr - lam * Isg := by
  ring

/-- On the disordered branch, y = 0 and th = x² + x/2, the scaled free energy g equals −x³/3 − x²/8. -/
theorem scaled_free_energy_on_disordered_branch (x : ℝ) (hx : 0 < x) :
    (x ^ 2 + x / 2) * (0 - x) / 2 + 0 ^ 2 / 24 - x * 0 / 4 + x ^ 2 / 8 + x ^ 3 / 6 = (-x ^ 3) / 3 - x ^ 2 / 8 := by
  ring

/-- The derivative of g with respect to y at fixed x and th, evaluated at y = 3x², equals (th − (x − x²)/2)/2. -/
theorem scaled_free_energy_y_derivative_at_three_x_squared (x th : ℝ) (hx : 0 < x) :
    deriv (fun y ↦ th * (y - x) / 2 + y ^ 2 / 24 - x * y / 4 + x ^ 2 / 8 + x ^ 3 / 6) (3 * x ^ 2) = (th - (x - x ^ 2) / 2) / 2 := by
  have hder : HasDerivAt (fun y ↦ th * (y - x) / 2 + y ^ 2 / 24 - x * y / 4 + x ^ 2 / 8 + x ^ 3 / 6) _ (3 * x ^ 2) :=
    (((((((hasDerivAt_id' _).sub_const x).const_mul th).div_const 2).fun_add (((hasDerivAt_id' _).fun_pow 2).div_const 24)).fun_sub (((hasDerivAt_id' _).const_mul x).div_const 4)).add_const (x ^ 2 / 8)).add_const (x ^ 3 / 6)
  rw [hder.deriv]
  ring

/-- On the ordered branch, y = 3x² and th = (x − x²)/2, the scaled free energy g equals −3x⁴/8 + 5x³/12 − x²/8. -/
theorem scaled_free_energy_on_ordered_branch (x : ℝ) (hx : 0 < x) :
    (x - x ^ 2) / 2 * (3 * x ^ 2 - x) / 2 + (3 * x ^ 2) ^ 2 / 24 - x * (3 * x ^ 2) / 4 + x ^ 2 / 8 + x ^ 3 / 6 = (-3) * x ^ 4 / 8 + 5 * x ^ 3 / 12 - x ^ 2 / 8 := by
  ring

end HartreeTruncationOfThePiEffective
